import Mathlib

/-!
# Gaussian blurring and the decay of atomic corrugation with tip height

A scanning tunnelling microscope probes the Fermi-level density at height z above a periodic surface. In a flat vacuum barrier φ, states obey ∇²ψ = k²ψ, with k = √(2mₑφ)/ħ. Each bounded state is a superposition of blurrings of its values at z = 0 by Gaussians exp(−s²/(4t))/(4πt), s being lateral distance. The density involves two Gaussians, with parameters t1 and t2; Ts = t1+t2, tau = t1·t2/Ts and v = (t1−t2)/√Ts. Their centres are a distance d apart, and u is the position from their midpoint along the line joining them. For the density harmonic of wave number g, Ks = √(k²+g²/4). The harmonic is bounded by an integral containing exp(−E), where E = z²/(4·tau)+4·Ks²·tau+k²v². The mean density M at z = 0 is finite, and the cell-averaged coherence function there is absolutely integrable, with integral S > 0.
-/

open Real

namespace GaussianBlurringAndTheDecayOf

/-- For positive u and d, the product of two Gaussians with parameters t1 and t2, centred at d/2 and −d/2, equals a Gaussian in d with parameter Ts times a Gaussian in u with parameter tau, centred at d(t2 − t1)/(2·Ts). The common factors of 4π are omitted. -/
theorem gaussian_product_in_separation_and_position (t1 t2 u d Ts tau : ℝ) (ht1 : 0 < t1) (ht2 : 0 < t2) (hu : 0 < u) (hd : 0 < d)
    (eTs : Ts = t1 + t2) (etau : tau = t1 * t2 / Ts) :
    exp ((-(u - d / 2) ^ 2) / (4 * t1) - (u + d / 2) ^ 2 / (4 * t2)) / (t1 * t2) = exp ((-d ^ 2) / (4 * Ts) - (u - d * (t2 - t1) / (2 * Ts)) ^ 2 / (4 * tau)) / (Ts * tau) := by
  subst etau eTs
  grind

/-- The change of variables from (t1, t2) to (tau, v) has Jacobian determinant −1/(2√Ts). -/
theorem jacobian_of_blurring_parameter_change (t1 t2 Ts : ℝ) (ht1 : 0 < t1) (ht2 : 0 < t2) (eTs : Ts = t1 + t2) :
    deriv (fun t1 ↦ t1 * t2 / (t1 + t2)) t1 * deriv (fun t2 ↦ (t1 - t2) / √(t1 + t2)) t2 - deriv (fun t2 ↦ t1 * t2 / (t1 + t2)) t2 * deriv (fun t1 ↦ (t1 - t2) / √(t1 + t2)) t1 = (-1) / (2 * √Ts) := by
  subst eTs
  have hder1 : HasDerivAt (fun t1 ↦ t1 * t2 / (t1 + t2)) _ t1 :=
    ((hasDerivAt_id' _).mul_const t2).fun_div ((hasDerivAt_id' _).add_const t2) (by positivity)
  have hder2 : HasDerivAt (fun t2 ↦ (t1 - t2) / √(t1 + t2)) _ t2 :=
    ((hasDerivAt_id' _).const_sub t1).fun_div (((hasDerivAt_id' _).const_add t1).sqrt (by positivity)) (by positivity)
  have hder3 : HasDerivAt (fun t2 ↦ t1 * t2 / (t1 + t2)) _ t2 :=
    ((hasDerivAt_id' _).const_mul t1).fun_div ((hasDerivAt_id' _).const_add t1) (by positivity)
  have hder4 : HasDerivAt (fun t1 ↦ (t1 - t2) / √(t1 + t2)) _ t1 :=
    ((hasDerivAt_id' _).sub_const t2).fun_div (((hasDerivAt_id' _).add_const t2).sqrt (by positivity)) (by positivity)
  rw [hder1.deriv, hder2.deriv, hder3.deriv, hder4.deriv]
  field_simp
  rw [Real.sq_sqrt (by positivity)]
  ring

/-- The factor (1 + 2·Ks·z)/(2kz), which multiplies M·exp(−2·Ks·z) in the bound on the harmonic, is divided by (1 + 2kz)/(16πz²), which multiplies S·exp(−2kz) in half the large-z form of the uniform density. The quotient equals (8πz/k)·(1 + 2·Ks·z)/(1 + 2kz). -/
theorem ratio_of_harmonic_and_uniform_prefactors (z k g Ks : ℝ) (hz : 0 < z) (hk : 0 < k) (hg : 0 < g) (eKs : Ks = √(k ^ 2 + g ^ 2 / 4)) :
    (1 + 2 * Ks * z) / (2 * k * z) / ((1 + 2 * k * z) / (16 * π * z ^ 2)) = 8 * π * z / k * (1 + 2 * Ks * z) / (1 + 2 * k * z) := by
  subst eKs
  field_simp
  ring

end GaussianBlurringAndTheDecayOf
